import Mathlib

/-!
# Orbit diameter and resolving power of a magnetic sector

Ions of mass ms, non-relativistic kinetic energy K and charge magnitude q move perpendicular to a uniform magnetic field Bf. The magnetic force supplies the centripetal force, so the orbit radius is √(2·ms·K)/(q·Bf) and the orbit diameter is twice that.

For a magnetic sector that focuses the entrance slit onto the exit slit with equal drift lengths on both sides, rr is the radius of the central ray, ss the sum of the full widths of the two slits, and ep the full width of the ions' energy band divided by their central energy. To first order, a recorded peak has the base width ss + rr·ep in the exit plane. The resolving power for peaks that just touch at their bases is taken as rr/(ss + rr·ep).
-/

open Real

namespace OrbitDiameterAndResolvingPowerOf

/-- The derivative of the orbit diameter with respect to the ion mass is the orbit radius divided by the mass. -/
theorem deriv_orbit_diameter_wrt_mass (ms K q Bf : ℝ) (hms : 0 < ms) (hK : 0 < K) (hq : 0 < q) (hBf : 0 < Bf) :
    deriv (fun ms ↦ 2 * √(2 * ms * K) / (q * Bf)) ms = √(2 * ms * K) / (q * Bf) / ms := by
  have hder : HasDerivAt (fun ms ↦ 2 * √(2 * ms * K) / (q * Bf)) _ ms :=
    (((((hasDerivAt_id' _).const_mul 2).mul_const K).sqrt (by positivity)).const_mul 2).div_const (q * Bf)
  rw [hder.deriv]
  grind

/-- The derivative of the orbit diameter with respect to the kinetic energy is the orbit radius divided by the kinetic energy. -/
theorem deriv_orbit_diameter_wrt_energy (ms K q Bf : ℝ) (hms : 0 < ms) (hK : 0 < K) (hq : 0 < q) (hBf : 0 < Bf) :
    deriv (fun K ↦ 2 * √(2 * ms * K) / (q * Bf)) K = √(2 * ms * K) / (q * Bf) / K := by
  have hder : HasDerivAt (fun K ↦ 2 * √(2 * ms * K) / (q * Bf)) _ K :=
    ((((hasDerivAt_id' _).const_mul (2 * ms)).sqrt (by positivity)).const_mul 2).div_const (q * Bf)
  rw [hder.deriv]
  grind

/-- The derivative of the orbit diameter with respect to the magnetic field is minus twice the orbit radius divided by the field. -/
theorem deriv_orbit_diameter_wrt_field (ms K q Bf : ℝ) (hms : 0 < ms) (hK : 0 < K) (hq : 0 < q) (hBf : 0 < Bf) :
    deriv (fun Bf ↦ 2 * √(2 * ms * K) / (q * Bf)) Bf = (-2) * √(2 * ms * K) / (q * Bf) / Bf := by
  have hder : HasDerivAt (fun Bf ↦ 2 * √(2 * ms * K) / (q * Bf)) _ Bf :=
    (hasDerivAt_const _ (2 * √(2 * ms * K))).fun_div ((hasDerivAt_id' _).const_mul q) (by positivity)
  rw [hder.deriv]
  field_simp
  ring

/-- At fixed slit widths and fixed relative energy width, the derivative of the resolving power with respect to the sector radius is the sum of the slit widths divided by the square of the peak's base width. -/
theorem deriv_resolving_power_wrt_radius (rr ss ep : ℝ) (hrr : 0 < rr) (hss : 0 < ss) (hep : 0 < ep) :
    deriv (fun rr ↦ rr / (ss + rr * ep)) rr = ss / (ss + rr * ep) ^ 2 := by
  have hder : HasDerivAt (fun rr ↦ rr / (ss + rr * ep)) _ rr :=
    (hasDerivAt_id' _).fun_div (((hasDerivAt_id' _).mul_const ep).const_add ss) (by positivity)
  rw [hder.deriv]
  ring

end OrbitDiameterAndResolvingPowerOf
